import Mathlib

/-!
# Pressure shift of the white–grey tin equilibrium

White and grey tin compete under a common hydrostatic pressure pp, positive in compression. Δ means the molar value of grey minus that of white. The phases are in equilibrium at the reference temperature ts and reference pressure pr, where forming grey releases the heat hr per mole, so that ΔH = −hr there. The volume difference is v = ΔV. Both v and ΔS = −hr/ts are assumed independent of temperature and pressure, and ts, pp, pr, v and hr are positive.

At temperature t the Gibbs energy difference is then
ΔG = −hr·(1 − t/ts) + v·(pp − pr),
and the enthalpy difference is ΔH = ΔG − t·∂ΔG/∂t, with the derivative taken at fixed pressure. The symbol te denotes the equilibrium temperature at pressure pp, given by
te = ts·(1 − v·(pp − pr)/hr).
Its derivative with respect to pp is the slope of the equilibrium line.
-/

open Real

namespace PressureShiftOfTheWhiteGrey

/-- At pressure pp, the Gibbs energy difference between grey and white tin is zero at the temperature te = ts·(1 − v·(pp − pr)/hr). -/
theorem gibbs_difference_vanishes_on_equilibrium_line (ts pp pr v hr te : ℝ) (hts : 0 < ts) (hpp : 0 < pp) (hpr : 0 < pr) (hv : 0 < v)
    (hhr : 0 < hr) (ete : te = ts * (1 - v * (pp - pr) / hr)) :
    (-hr) * (1 - te / ts) + v * (pp - pr) = 0 := by
  subst ete
  field_simp
  ring

/-- The derivative of the equilibrium temperature with respect to pressure is −ts·v/hr, independent of the pressure pp. -/
theorem equilibrium_line_has_constant_slope (ts pp pr v hr : ℝ) (hts : 0 < ts) (hpp : 0 < pp) (hpr : 0 < pr) (hv : 0 < v)
    (hhr : 0 < hr) :
    deriv (fun pp ↦ ts * (1 - v * (pp - pr) / hr)) pp = (-ts) * v / hr := by
  have hder : HasDerivAt (fun pp ↦ ts * (1 - v * (pp - pr) / hr)) _ pp :=
    (((((hasDerivAt_id' _).sub_const pr).const_mul v).div_const hr).const_sub 1).const_mul ts
  rw [hder.deriv]
  ring

/-- At the equilibrium temperature te, the enthalpy difference ΔH = ΔG − te·∂ΔG/∂t equals −hr·te/ts. -/
theorem enthalpy_difference_on_equilibrium_line (ts pp pr v hr te : ℝ) (hts : 0 < ts) (hpp : 0 < pp) (hpr : 0 < pr) (hv : 0 < v)
    (hhr : 0 < hr) (ete : te = ts * (1 - v * (pp - pr) / hr)) :
    (-hr) * (1 - te / ts) + v * (pp - pr) - te * deriv (fun t ↦ (-hr) * (1 - t / ts) + v * (pp - pr)) te = (-hr) * te / ts := by
  subst ete
  have hder : HasDerivAt (fun t ↦ (-hr) * (1 - t / ts) + v * (pp - pr)) _ (ts * (1 - v * (pp - pr) / hr)) :=
    ((((hasDerivAt_id' _).div_const ts).const_sub 1).const_mul (-hr)).add_const (v * (pp - pr))
  rw [hder.deriv]
  field_simp
  ring

/-- The derivative of the equilibrium temperature with respect to pressure equals te·v/ΔH, where ΔH is the enthalpy difference at te and pp, assumed nonzero. -/
theorem equilibrium_line_satisfies_clapeyron_equation (ts pp pr v hr te : ℝ) (hts : 0 < ts) (hpp : 0 < pp) (hpr : 0 < pr) (hv : 0 < v)
    (hhr : 0 < hr)
    (hne : (-hr) * (1 - te / ts) + v * (pp - pr) - te * deriv (fun t ↦ (-hr) * (1 - t / ts) + v * (pp - pr)) te ≠ 0)
    (ete : te = ts * (1 - v * (pp - pr) / hr)) :
    deriv (fun pp ↦ ts * (1 - v * (pp - pr) / hr)) pp = te * v / ((-hr) * (1 - te / ts) + v * (pp - pr) - te * deriv (fun t ↦ (-hr) * (1 - t / ts) + v * (pp - pr)) te) := by
  subst ete
  have hder1 : HasDerivAt (fun pp ↦ ts * (1 - v * (pp - pr) / hr)) _ pp :=
    (((((hasDerivAt_id' _).sub_const pr).const_mul v).div_const hr).const_sub 1).const_mul ts
  have hder2 : HasDerivAt (fun t ↦ (-hr) * (1 - t / ts) + v * (pp - pr)) _ (ts * (1 - v * (pp - pr) / hr)) :=
    ((((hasDerivAt_id' _).div_const ts).const_sub 1).const_mul (-hr)).add_const (v * (pp - pr))
  rw [hder1.deriv, hder2.deriv]
  grind

end PressureShiftOfTheWhiteGrey
